import Mathlib

/-!
# Relative variance of a bridge-defect count from partial review

An inspection after etch lists a Poisson-distributed number of defects with mean l. Each defect is independently a bridge with probability u, where 0 < u < 1. Of the listed defects, w are drawn at random without replacement and classified correctly; if the list holds fewer than w, all are reviewed. The bridge fraction found, multiplied by the number of listed defects, estimates the bridge count.

Relative variance means variance divided by the square of the mean. Its short form for this estimate, which leaves out the correction for lists with fewer than w defects, is the sum of the count term 1/l and the review term (1 − u)(1 + 1/l)/(u w). The floor 1/(u l) is the relative variance under complete review of every list.
-/

open Real

namespace RelativeVarianceOfABridgeDefect

/-- The product of 1 + 1/l and 1 + (1 − u)/(u w), minus one, equals the short form of the relative variance. -/
theorem short_form_relative_variance_eq_product_sub_one (u l w : ℝ) (hu : 0 < u) (hl : 0 < l) (hw : 0 < w) :
    (1 + 1 / l) * (1 + (1 - u) / (u * w)) - 1 = 1 / l + (1 - u) * (1 + 1 / l) / (u * w) := by
  ring

/-- At a planned review size of (1 − u)(l + 1)/u, the review term of the short form equals the count term 1/l. -/
theorem review_term_eq_count_term_at_equality_size (u l : ℝ) (hu : 0 < u) (hl : 0 < l) (hne : u * ((1 - u) * (l + 1) / u) ≠ 0) :
    (1 - u) * (1 + 1 / l) / (u * ((1 - u) * (l + 1) / u)) = 1 / l := by
  grind

/-- The short form of the relative variance minus the floor 1/(u l) equals (1 − u)(l + 1 − w)/(u l w). -/
theorem short_form_relative_variance_sub_floor (u l w : ℝ) (hu : 0 < u) (hl : 0 < l) (hw : 0 < w) :
    1 / l + (1 - u) * (1 + 1 / l) / (u * w) - 1 / (u * l) = (1 - u) * (l + 1 - w) / (u * l * w) := by
  field_simp
  ring

end RelativeVarianceOfABridgeDefect
